import Mathlib

/-!
# Coriolis coupling between an A₁ and an E fundamental of a C₃ᵥ molecule

A C₃ᵥ molecule has harmonic A₁ and E fundamentals of wavenumbers x and y, fixed rotational constants Aa (axial) and Bb (perpendicular), and a dipole linear in the normal coordinates. zz is the E mode's axial Coriolis constant. Energy terms quadratic in vibrational angular momentum or changing the total number of quanta are omitted.

Coriolis interaction couples the A₁ level with angular momentum J and axial projection k to the E levels with vibrational angular momentum l = ±1 and projection k±1. The squared couplings are proportional to XX∓k, where XX = J(J+1)−k². The detunings (unperturbed A₁ minus E energy) are DD∓2·gg·k, with DD = x−y−(Aa−Bb)+2·Aa·zz and gg = Aa·(1−zz)−Bb. mm is the R-branch running number, the lower level's J plus one. All variables are assumed positive.
-/

open Real

namespace CoriolisCouplingBetweenAnAAnd

/-- The unperturbed energy of the A₁ level with projection k minus that of the E level with l = +1 and projection k+1 equals DD − 2·gg·k. The term Bb·J(J+1), common to both energies, is left out. -/
theorem detuning_from_l_plus_one_level (x y k Aa Bb zz : ℝ) (hx : 0 < x) (hy : 0 < y) (hk : 0 < k) (hAa : 0 < Aa) (hBb : 0 < Bb)
    (hzz : 0 < zz) :
    x + (Aa - Bb) * k ^ 2 - (y + (Aa - Bb) * (k + 1) ^ 2 - 2 * Aa * zz * (1 + k)) = x - y - (Aa - Bb) + 2 * Aa * zz - 2 * k * (Aa * (1 - zz) - Bb) := by
  ring

/-- The unperturbed energy of the A₁ level with projection k minus that of the E level with l = −1 and projection k−1 equals DD + 2·gg·k. The term Bb·J(J+1), common to both energies, is left out. -/
theorem detuning_from_l_minus_one_level (x y k Aa Bb zz : ℝ) (hx : 0 < x) (hy : 0 < y) (hk : 0 < k) (hAa : 0 < Aa) (hBb : 0 < Bb)
    (hzz : 0 < zz) :
    x + (Aa - Bb) * k ^ 2 - (y + (Aa - Bb) * (k - 1) ^ 2 - 2 * Aa * zz * (1 - k)) = x - y - (Aa - Bb) + 2 * Aa * zz + 2 * k * (Aa * (1 - zz) - Bb) := by
  ring

/-- For nonzero detunings, the two terms (XX ∓ k)/(DD ∓ 2·gg·k), which up to a common factor make up the second-order shift of the A₁ level, add to 2(DD·XX − 2·gg·k²)/(DD² − 4·gg²·k²). -/
theorem second_order_shift_terms_over_common_denominator (k XX gg DD : ℝ) (hk : 0 < k) (hXX : 0 < XX) (hgg : 0 < gg) (hDD : 0 < DD)
    (hne : DD - 2 * gg * k ≠ 0) (hne1 : DD ^ 2 - 4 * gg ^ 2 * k ^ 2 ≠ 0) :
    (XX - k) / (DD - 2 * gg * k) + (XX + k) / (DD + 2 * gg * k) = 2 * (DD * XX - 2 * gg * k ^ 2) / (DD ^ 2 - 4 * gg ^ 2 * k ^ 2) := by
  grind

/-- For nonzero detunings, the two terms (mm + 1 ± k)/(DD ∓ 2·gg·k), which up to a common factor make up the first-order relative change in the amplitude of an R line of the A₁ band, add to 2((mm + 1)·DD + 2·gg·k²)/(DD² − 4·gg²·k²). -/
theorem r_branch_amplitude_terms_over_common_denominator (k gg DD mm : ℝ) (hk : 0 < k) (hgg : 0 < gg) (hDD : 0 < DD) (hmm : 0 < mm)
    (hne : DD - 2 * gg * k ≠ 0) (hne1 : DD ^ 2 - 4 * gg ^ 2 * k ^ 2 ≠ 0) :
    (mm + 1 + k) / (DD - 2 * gg * k) + (mm + 1 - k) / (DD + 2 * gg * k) = 2 * ((mm + 1) * DD + 2 * gg * k ^ 2) / (DD ^ 2 - 4 * gg ^ 2 * k ^ 2) := by
  grind

end CoriolisCouplingBetweenAnAAnd
